import Mathlib

/-!
# Rate equations for the filling of oxide traps

An oxide beside a semiconductor holds traps that are empty at time zero. Each trap holds at most one carrier, and its occupancy is the probability that it is filled. The theorems concern a trap at a fixed depth under constant stress, with time constants that do not change as charge is captured.

The symbol t is the time elapsed since the stress began. For capture alone, tau is the capture time constant at the trap's depth. For capture together with emission, tc is the capture time constant and te the emission time constant at that depth, and fe is the occupancy at time t. An empty trap captures at the rate 1/tau or 1/tc, respectively, and a filled trap emits at the rate 1/te.
-/

open Real

namespace RateEquationsForTheFillingOf

/-- For capture alone, the occupancy 1 − exp(−t/tau) has a time derivative equal to the probability that the trap is empty, divided by the capture time constant. -/
theorem occupancy_satisfies_capture_rate_equation (t tau : ℝ) (ht : 0 < t) (htau : 0 < tau) :
    deriv (fun t ↦ 1 - exp ((-t) / tau)) t = (1 - (1 - exp ((-t) / tau))) / tau := by
  have hder : HasDerivAt (fun t ↦ 1 - exp ((-t) / tau)) _ t :=
    ((hasDerivAt_id' _).fun_neg.div_const tau).exp.const_sub 1
  rw [hder.deriv]
  ring

/-- With capture and emission, the occupancy te/(tc + te) · (1 − exp(−t(1/tc + 1/te))) satisfies the rate equation: its time derivative is the capture term (1 − fe)/tc minus the emission term fe/te. -/
theorem occupancy_satisfies_capture_emission_rate_equation (t tc te fe : ℝ) (ht : 0 < t) (htc : 0 < tc) (hte : 0 < te)
    (efe : fe = te / (tc + te) * (1 - exp ((-t) * (1 / tc + 1 / te)))) :
    deriv (fun t ↦ te / (tc + te) * (1 - exp ((-t) * (1 / tc + 1 / te)))) t = (1 - fe) / tc - fe / te := by
  subst efe
  have hder : HasDerivAt (fun t ↦ te / (tc + te) * (1 - exp ((-t) * (1 / tc + 1 / te)))) _ t :=
    (((hasDerivAt_id' _).fun_neg.mul_const (1 / tc + 1 / te)).exp.const_sub 1).const_mul (te / (tc + te))
  rw [hder.deriv]
  field_simp
  ring

end RateEquationsForTheFillingOf
